import Mathlib

/-!
# Constants in a Davis–Kahan sin Θ bound with one level between two trial levels

A bound ‖sin Θ‖₂ ≤ C‖R‖₂/δ limits the largest angle between trial and target subspaces of a Hermitian matrix. R is the residual and δ the smallest distance between trial and complementary (non-target) levels. Two trial levels lie at ±ss. One complementary level, the intruder, lies at 0, so δ = ss. The others, the far levels, obey |λ| ≥ DD ≥ 2·ss. Write ε = ss/DD.

Two estimates are taken as given. The triangle inequality gives C = ss·(1/ss + DD/(DD²−ss²)). The Cauchy–Schwarz inequality, with a weight w between 0 and 1, gives ‖sin Θ‖₂² ≤ ‖R‖₂² max f(λ) over the complementary levels, where f(λ) = [λ²/w + ss²/(1−w)]/(λ²−ss²)². The weight w0s = ss²/(DD²−ss²) balances f(0) = f(DD) and gives C² = 1/(1−w0s).
-/

open Real

namespace ConstantsInADavisKahanSin

/-- For positive ss and DD and nonzero denominators, the triangle-inequality factor ss·(1/ss + DD/(DD² − ss²)) equals 1 + ε/(1 − ε²), where ε = ss/DD. -/
theorem triangle_inequality_factor_in_terms_of_level_ratio (ss DD : ℝ) (hss : 0 < ss) (hDD : 0 < DD) (hne : DD ^ 2 - ss ^ 2 ≠ 0)
    (hne1 : 1 - (ss / DD) ^ 2 ≠ 0) :
    ss * (1 / ss + DD / (DD ^ 2 - ss ^ 2)) = 1 + ss / DD / (1 - (ss / DD) ^ 2) := by
  field_simp

/-- The expression (DD² − ss²)² − ss⁴, the numerator that arises in the balance condition f(0) = f(DD), equals DD²·(DD² − 2·ss²). -/
theorem weight_balance_numerator_factorises (ss DD : ℝ) (hss : 0 < ss) (hDD : 0 < DD) :
    (DD ^ 2 - ss ^ 2) ^ 2 - ss ^ 4 = DD ^ 2 * (DD ^ 2 - 2 * ss ^ 2) := by
  ring

/-- For positive ss and DD and nonzero denominators, the squared factor 1/(1 − w0s) at the weight w0s = ss²/(DD² − ss²) equals 1 + ε²/(1 − 2ε²), where ε = ss/DD. -/
theorem squared_factor_at_balancing_weight_in_terms_of_level_ratio (ss DD w0s : ℝ) (hss : 0 < ss) (hDD : 0 < DD) (hne : DD ^ 2 - ss ^ 2 ≠ 0)
    (hne1 : 1 - w0s ≠ 0) (hne2 : 1 - 2 * (ss / DD) ^ 2 ≠ 0)
    (ew0s : w0s = ss ^ 2 / (DD ^ 2 - ss ^ 2)) :
    1 / (1 - w0s) = 1 + (ss / DD) ^ 2 / (1 - 2 * (ss / DD) ^ 2) := by
  subst ew0s
  grind

end ConstantsInADavisKahanSin
